import Mathlib

/-!
# Joule heat of a write pulse in a magnetic tunnel junction as a function of overdrive

A perpendicular magnetic tunnel junction of constant resistance R is written by a rectangular pulse of current I and length t, which releases the Joule heat E = I²Rt. The free layer is modelled as a single macrospin with a thermally distributed initial tilt. Above the critical current Ic0, the tilt is taken to grow exponentially up to the equator. The shortest pulse that meets a given write error probability then obeys (I/Ic0 − 1)t = L, where the time L is independent of the current.

In the theorems, x = I/Ic0 − 1 is the dimensionless overdrive, assumed positive. Substituting I = (1 + x)Ic0 and t = L/x gives E = R·Ic0²·L·(1 + x)²/x. Thus (1 + x)²/x is the reduced heat: the heat at fixed write error in units of R·Ic0²·L. Its value at x = 1, where I = 2Ic0, is 4.
-/

open Real

namespace JouleHeatOfAWritePulse

/-- For positive overdrive x, the reduced heat (1 + x)²/x minus 4, its value at twice the critical current, equals (x − 1)²/x. -/
theorem reduced_heat_excess_eq_square_div_overdrive (x : ℝ) (hx : 0 < x) :
    (1 + x) ^ 2 / x - 4 = (x - 1) ^ 2 / x := by
  field_simp
  ring

/-- For positive overdrive x, the derivative of the reduced heat (1 + x)²/x with respect to x is (1 + x)(x − 1)/x². -/
theorem deriv_reduced_heat_wrt_overdrive (x : ℝ) (hx : 0 < x) :
    deriv (fun x ↦ (1 + x) ^ 2 / x) x = (1 + x) * (x - 1) / x ^ 2 := by
  have hder : HasDerivAt (fun x ↦ (1 + x) ^ 2 / x) _ x :=
    (((hasDerivAt_id' _).const_add 1).fun_pow 2).fun_div (hasDerivAt_id' _) (by positivity)
  rw [hder.deriv]
  ring

end JouleHeatOfAWritePulse
